import Mathlib

/-!
# Ruthenium loss from RuO₂: the wet/dry ratio and its dependence on oxygen pressure

Solid RuO₂ vaporises in flowing gas by three reactions: RuO₂ + ½O₂ ⇌ RuO₃, RuO₂ + O₂ ⇌ RuO₄ and, hypothetically, RuO₂ + H₂O + ½O₂ ⇌ RuO₂(OH)₂. Their equilibrium constants are k3, k4 and kh, respectively. The gas is ideal and leaves in equilibrium with the solid, which has unit activity; the vapours are dilute. A dry run and a wet run, in which steam replaces some argon, share temperature, total pressure, oxygen pressure and amount of gas passed. The oxygen pressure and the wet run's steam pressure, each divided by p° = 1 bar, are xs and ws. The wet/dry ratio of mass losses is then ρ = 1 + kh·ws/(k3 + k4·√xs), which is taken as given here. The largest excess ρ − 1 allowed by a measurement is es. All variables are positive.
-/

open Real

namespace RutheniumLossFromRuoTheWet

/-- When kh takes the value es·(k3 + k4·√xs)/ws, the wet/dry ratio equals 1 + es, the largest ratio the measurement allows. -/
theorem ratio_at_kh_bound_eq_one_add_allowed_excess (k3 k4 xs ws es : ℝ) (hk3 : 0 < k3) (hk4 : 0 < k4) (hxs : 0 < xs) (hws : 0 < ws)
    (hes : 0 < es) :
    1 + es * (k3 + k4 * √xs) / ws * ws / (k3 + k4 * √xs) = 1 + es := by
  field_simp

/-- At fixed steam pressure and equilibrium constants, the derivative of the excess ρ − 1 = kh·ws/(k3 + k4·√xs) with respect to the reduced oxygen pressure xs is −kh·ws·k4/(2·√xs·(k3 + k4·√xs)²). -/
theorem deriv_ratio_excess_wrt_oxygen_pressure (k3 k4 kh xs ws : ℝ) (hk3 : 0 < k3) (hk4 : 0 < k4) (hkh : 0 < kh) (hxs : 0 < xs)
    (hws : 0 < ws) :
    deriv (fun xs ↦ kh * ws / (k3 + k4 * √xs)) xs = (-kh) * ws * k4 / (2 * √xs * (k3 + k4 * √xs) ^ 2) := by
  have hder : HasDerivAt (fun xs ↦ kh * ws / (k3 + k4 * √xs)) _ xs :=
    (hasDerivAt_const _ (kh * ws)).fun_div ((((hasDerivAt_id' _).sqrt (by positivity)).const_mul k4).const_add k3) (by positivity)
  rw [hder.deriv]
  field_simp
  ring

end RutheniumLossFromRuoTheWet
